import Mathlib

/-!
# Hole balance and gain in a floating-body transistor

An n-channel transistor has a body without contact, and avalanche multiplication at the drain junction is its only source of holes. An electron current I reaches this junction and is multiplied by M = 1/(1 − (V/VB)^m), where V is the drain-source voltage, VB the voltage at which M diverges, and m > 0. The body loses the hole current I/bg, which defines the gain bg.

The gain depends on current as b0/(1 + √(I1/I) + I/I2), with positive constants b0, I1 and I2. It is largest at I* = (I1·I2²/4)^(1/3). With s = √(I/I*) and a = (I1/(4·I2))^(1/3), the denominator becomes 1 + a·(2/s + s²).
-/

open Real

namespace HoleBalanceAndGainInA

/-- At the voltage where (V/VB)^m = 1/(1 + bg), the product bg·(M − 1) equals 1, so the avalanche supplies as many holes as the body loses. -/
theorem hole_supply_balances_loss_at_sustaining_voltage (bg : ℝ) (hbg : 0 < bg) (hne : 1 - 1 / (1 + bg) ≠ 0) :
    bg * (1 / (1 - 1 / (1 + bg)) - 1) = 1 := by
  grind

/-- For every positive scaled current root s, the term 2/s + s² in the denominator of the gain differs from 3 by exactly (s − 1)²(s + 2)/s. -/
theorem gain_denominator_term_minus_three_factored (s : ℝ) (hs : 0 < s) :
    2 / s + s ^ 2 - 3 = (s - 1) ^ 2 * (s + 2) / s := by
  field_simp
  ring

end HoleBalanceAndGainInA
